import Mathlib

/-!
# Ideality factor of a Schottky contact with a bias-dependent Gaussian barrier distribution

A Schottky contact on an n-type semiconductor consists of independent parallel patches that conduct by thermionic emission under the same forward bias V. Their barriers, written as voltages, follow a Gaussian distribution with mean P + a·V and variance S + b·V. P and S are the zero-bias mean and variance, and a and b are the changes of mean and variance per unit bias. The thermal voltage is t = kT/q, and w = 1/t. Averaging over the patches gives the current density J, in units of the Richardson factor A*T², as exp(−w(P + aV) + w²(S + bV)/2)·(exp(wV) − 1). The ideality factor n is defined by J = J₀·exp(wV/n)·(1 − exp(−wV)), where J₀ does not depend on V, so 1/n = 1 − a + wb/2 = 1 − a + b/(2t). The symbol th0 is the thermal voltage at which 1/n vanishes, so b = −2(1 − a)·th0.
-/

open Real

namespace IdealityFactorOfASchottkyContact

/-- The derivative of ln J with respect to the forward bias V, divided by w, is 1/n + 1/(exp(wV) − 1), where 1/n = 1 − a + wb/2. -/
theorem log_current_slope_eq_inverse_ideality_add_bias_term (a b w P S V : ℝ) (hw : 0 < w) (hP : 0 < P) (hS : 0 < S) (hV : 0 < V)
    (hne : exp (w * V) - 1 ≠ 0) :
    deriv (fun V ↦ log (exp ((-w) * (P + a * V) + w ^ 2 * (S + b * V) / 2) * (exp (w * V) - 1))) V / w = 1 - a + w * b / 2 + 1 / (exp (w * V) - 1) := by
  have hder : HasDerivAt (fun V ↦ log (exp ((-w) * (P + a * V) + w ^ 2 * (S + b * V) / 2) * (exp (w * V) - 1))) _ V :=
    ((((((hasDerivAt_id' _).const_mul a).const_add P).const_mul (-w)).fun_add (((((hasDerivAt_id' _).const_mul b).const_add S).const_mul (w ^ 2)).div_const 2)).exp.fun_mul (((hasDerivAt_id' _).const_mul w).exp.sub_const 1)).log (by positivity)
  rw [hder.deriv]
  field_simp
  ring

/-- At fixed a and b, the derivative of the ideality factor n with respect to the thermal voltage t is n²·b/(2t²). -/
theorem deriv_ideality_factor_wrt_thermal_voltage (a b t : ℝ) (ht : 0 < t) (hne : 1 - a + b / (2 * t) ≠ 0)
    (hne1 : 2 * t ^ 2 * (1 - a + b / (2 * t)) ^ 2 ≠ 0) :
    deriv (fun t ↦ 1 / (1 - a + b / (2 * t))) t = b / (2 * t ^ 2 * (1 - a + b / (2 * t)) ^ 2) := by
  have hder : HasDerivAt (fun t ↦ 1 / (1 - a + b / (2 * t))) _ t :=
    (hasDerivAt_const _ 1).fun_div (((hasDerivAt_const _ b).fun_div ((hasDerivAt_id' _).const_mul 2) (by positivity)).const_add (1 - a)) hne
  rw [hder.deriv]
  field_simp
  ring

/-- With b = −2(1 − a)·th0, the product n·t is the sum of t + th0 and the remainder th0²/(t − th0), divided by 1 − a. -/
theorem ideality_factor_mul_thermal_voltage_eq_line_add_remainder (a t th0 : ℝ) (ht : 0 < t) (hth0 : 0 < th0)
    (hne : 1 - a - 2 * (1 - a) * th0 / (2 * t) ≠ 0) (hne1 : 1 - a ≠ 0) (hne2 : t - th0 ≠ 0) :
    t / (1 - a - 2 * (1 - a) * th0 / (2 * t)) = (t + th0 + th0 ^ 2 / (t - th0)) / (1 - a) := by
  field_simp
  ring

end IdealityFactorOfASchottkyContact
